import Mathlib

/-!
# Two-state relaxation of a hopping atom and the exponential decay of the reactive flux

An atom of a bistable defect hops classically between sites A and B. For an equilibrium ensemble initially restricted to A, the time derivative of the population of B is the reactive flux. After a time tz, a few times the equilibration time within a site, this population is assumed to obey a first-order rate law.

Here tt is the time, ka and kb are the rate constants for A → B and B → A, and Pz is the population of B at tz; tt, tz, ka, kb and Pz are positive. The relaxation time is tr = 1/(ka + kb), the equilibrium population of B is xb = ka·tr, and the amplitude is Z1 = (1 − Pz/xb)·exp(tz/tr). The population of B at time tt is PB = xb·(1 − Z1·exp(−tt/tr)). The expression differentiated with respect to tt is PB with xb, Z1 and tr written out.
-/

open Real

namespace TwoStateRelaxationOfAHopping

/-- The population PB = xb·(1 − Z1·exp(−tt/tr)) satisfies the first-order rate law: its time derivative equals ka·(1 − PB) − kb·PB. -/
theorem population_satisfies_rate_law (tt tz ka kb Pz tr xb Z1 PB : ℝ) (htt : 0 < tt) (htz : 0 < tz) (hka : 0 < ka)
    (hkb : 0 < kb) (hPz : 0 < Pz) (etr : tr = 1 / (ka + kb)) (exb : xb = ka * tr)
    (eZ1 : Z1 = (1 - Pz / xb) * exp (tz / tr)) (ePB : PB = xb * (1 - Z1 * exp ((-tt) / tr))) :
    deriv (fun tt ↦ ka * (1 / (ka + kb)) * (1 - (1 - Pz / (ka * (1 / (ka + kb)))) * exp (tz / (1 / (ka + kb))) * exp ((-tt) / (1 / (ka + kb))))) tt = ka * (1 - PB) - kb * PB := by
  subst ePB eZ1 exb etr
  have hder : HasDerivAt (fun tt ↦ ka * (1 / (ka + kb)) * (1 - (1 - Pz / (ka * (1 / (ka + kb)))) * exp (tz / (1 / (ka + kb))) * exp ((-tt) / (1 / (ka + kb))))) _ tt :=
    ((((hasDerivAt_id' _).fun_neg.div_const (1 / (ka + kb))).exp.const_mul ((1 - Pz / (ka * (1 / (ka + kb)))) * exp (tz / (1 / (ka + kb))))).const_sub 1).const_mul (ka * (1 / (ka + kb)))
  rw [hder.deriv]
  field_simp
  ring

/-- The time derivative of the population xb·(1 − Z1·exp(−tt/tr)) of site B equals Z1·ka·exp(−tt/tr), the amplitude times the A → B rate constant times an exponential decay with relaxation time tr. -/
theorem population_derivative_decays_exponentially (tt tz ka kb Pz tr xb Z1 : ℝ) (htt : 0 < tt) (htz : 0 < tz) (hka : 0 < ka) (hkb : 0 < kb)
    (hPz : 0 < Pz) (etr : tr = 1 / (ka + kb)) (exb : xb = ka * tr)
    (eZ1 : Z1 = (1 - Pz / xb) * exp (tz / tr)) :
    deriv (fun tt ↦ ka * (1 / (ka + kb)) * (1 - (1 - Pz / (ka * (1 / (ka + kb)))) * exp (tz / (1 / (ka + kb))) * exp ((-tt) / (1 / (ka + kb))))) tt = Z1 * ka * exp ((-tt) / tr) := by
  subst eZ1 exb etr
  have hder : HasDerivAt (fun tt ↦ ka * (1 / (ka + kb)) * (1 - (1 - Pz / (ka * (1 / (ka + kb)))) * exp (tz / (1 / (ka + kb))) * exp ((-tt) / (1 / (ka + kb))))) _ tt :=
    ((((hasDerivAt_id' _).fun_neg.div_const (1 / (ka + kb))).exp.const_mul ((1 - Pz / (ka * (1 / (ka + kb)))) * exp (tz / (1 / (ka + kb))))).const_sub 1).const_mul (ka * (1 / (ka + kb)))
  rw [hder.deriv]
  field_simp

end TwoStateRelaxationOfAHopping
